import Mathlib

/-!
# Critical radius of oxide precipitates in silicon during heating

A spherical oxide precipitate of radius r grows in silicon by quasi-steady oxygen diffusion, with local equilibrium at its interface. The critical radius is r_c, and u = r/r_c. With the interface concentration linearised in 1/r, a constant u requires d(r_c²)/dt = 2A(u − 1)/u³, where A = D(C_O − C_O*)/C_p. Here D is the oxygen diffusivity, and C_O, C_O* and C_p are the oxygen concentrations in the matrix, at equilibrium with a flat interface and in the oxide.

For heating, x is the absolute temperature and C_O* = C₀ exp(−a/x), where a is a constant energy divided by k_B. C_O, C_p and the interface energy σ are constant. Then c1 = C_O/C₀, p = ln(C₀/C_O), and s1 = C_O/C_O* − 1. The critical radius divided by 2σ/(C_p k_B) is f1 for the exponential interface concentration and f2 for the linearised one.
-/

open Real

namespace CriticalRadiusOfOxidePrecipitatesIn

/-- The function (u − 1)/u³, which fixes the growth rate of r_c² needed for a constant radius ratio u, has the derivative (3 − 2u)/u⁴ with respect to u. -/
theorem deriv_constant_ratio_function (u : ℝ) (hu : 0 < u) :
    deriv (fun u ↦ (u - 1) / u ^ 3) u = (3 - 2 * u) / u ^ 4 := by
  have hder : HasDerivAt (fun u ↦ (u - 1) / u ^ 3) _ u :=
    ((hasDerivAt_id' _).sub_const 1).fun_div ((hasDerivAt_id' _).fun_pow 3) (by positivity)
  rw [hder.deriv]
  field_simp
  ring

/-- For the exponential interface concentration, the relative change of the critical radius per unit temperature is (h − λ)/(λx), with h = a/x and λ = a/x − p = ln(C_O/C_O*). -/
theorem log_deriv_critical_radius_exponential (x a p f1 : ℝ) (hx : 0 < x) (ha : 0 < a) (hp : 0 < p) (hne : x * (a / x - p) ≠ 0)
    (hne1 : f1 ≠ 0) (hne2 : (a / x - p) * x ≠ 0) (ef1 : f1 = 1 / (x * (a / x - p))) :
    deriv (fun x ↦ 1 / (x * (a / x - p))) x / f1 = (a / x - (a / x - p)) / ((a / x - p) * x) := by
  subst ef1
  have hder : HasDerivAt (fun x ↦ 1 / (x * (a / x - p))) _ x :=
    (hasDerivAt_const _ 1).fun_div ((hasDerivAt_id' _).fun_mul (((hasDerivAt_const _ a).fun_div (hasDerivAt_id' _) (by positivity)).sub_const p)) hne
  rw [hder.deriv]
  field_simp
  ring

/-- For the linearised interface concentration, the relative change of the critical radius per unit temperature is (h(1 + s1)/s1 − 1)/x, with h = a/x. -/
theorem log_deriv_critical_radius_linearised (x a c1 s1 f2 : ℝ) (hx : 0 < x) (ha : 0 < a) (hc1 : 0 < c1) (hne : x * s1 ≠ 0)
    (hne1 : f2 ≠ 0) (hne2 : x * (c1 * exp (a / x) - 1) ≠ 0) (hne3 : s1 ≠ 0)
    (es1 : s1 = c1 * exp (a / x) - 1) (ef2 : f2 = 1 / (x * s1)) :
    deriv (fun x ↦ 1 / (x * (c1 * exp (a / x) - 1))) x / f2 = (a / x * (1 + s1) / s1 - 1) / x := by
  subst ef2 es1
  have hder : HasDerivAt (fun x ↦ 1 / (x * (c1 * exp (a / x) - 1))) _ x :=
    (hasDerivAt_const _ 1).fun_div ((hasDerivAt_id' _).fun_mul ((((hasDerivAt_const _ a).fun_div (hasDerivAt_id' _) (by positivity)).exp.const_mul c1).sub_const 1)) hne2
  rw [hder.deriv]
  field_simp
  ring

end CriticalRadiusOfOxidePrecipitatesIn
